import Mathlib

/-!
# Time reversal and scaling of a fluctuating crystal step

A periodic step of length L has displacement x(y,t) obeying ẋ = −Γ·δU/δx + η, with U = ∫dy[κ(∂x/∂y)²/2 + cx²/2 + gx⁴/4] and white noise η of strength 2D, where D=Γk_BT. The action density is x̂(ẋ + Γ·δU/δx) − Dx̂². Here vel=ẋ=∂x/∂t, Up=δU/δx, Dd=D, Gm=Γ, and xh is the response field x̂.

With ξ=√(κ/c), τ=1/(Γc) and w²=k_BT/(2√(κc)), the dimensionless length, time and coupling are el=L/ξ, ss=t/τ and la=gw²/c.

For g=0, the local response is a sum over Fourier modes with factors exp(−4π²n²·ss/el²) or, after Poisson summation, over images with factors exp(−m²·el²/(4·ss)). The n=0 and m=0 terms cross at t_L=τ·el²/(4π).

For an infinite step, the Hellmann–Feynman relation ⟨x²⟩/w² = 4·dE/d(aa) at aa=1 is taken as given. E is the ground-state energy of −∂²/∂u² + aa·u²/4 + la·u⁴/8, with u=x/w; its first-order expression in la is also assumed.
-/

open Real

namespace TimeReversalAndScalingOfA

/-- Replacing ẋ by −ẋ and x̂ by x̂ − ẋ/D changes the action density by −(Γ/D)·ẋ·δU/δx, where Γ/D = 1/(k_BT). -/
theorem action_density_under_time_reversal (vel xh Up Dd Gm : ℝ) (hDd : 0 < Dd) (hGm : 0 < Gm) :
    (xh - vel / Dd) * ((-vel) + Gm * Up) - Dd * (xh - vel / Dd) ^ 2 = xh * (vel + Gm * Up) - Dd * xh ^ 2 - Gm / Dd * vel * Up := by
  field_simp
  ring

/-- The exponent 4π²·ss/el² of the Fourier modes n = ±1 equals π·t/t_L, where t_L/τ = el²/(4π). -/
theorem first_mode_exponent_eq_pi_t_over_crossover_time (el ss : ℝ) (hel : 0 < el) (hss : 0 < ss) :
    4 * π ^ 2 * ss / el ^ 2 = π * ss / (el ^ 2 / (4 * π)) := by
  field_simp

/-- The exponent el²/(4·ss) of the images m = ±1 equals π·t_L/t, where t_L/τ = el²/(4π). -/
theorem first_image_exponent_eq_pi_crossover_time_over_t (el ss : ℝ) (hel : 0 < el) (hss : 0 < ss) :
    el ^ 2 / (4 * ss) = π * (el ^ 2 / (4 * π)) / ss := by
  field_simp

/-- Four times the derivative of the first-order energy √aa/2 + 3·la/(8·aa) with respect to aa, taken at aa = 1, equals 1 − 3·la/2. This is the Hellmann–Feynman expression for the variance ⟨x²⟩/w² of the infinite step at weak coupling. -/
theorem weak_coupling_variance_from_first_order_energy (la : ℝ) (hla : 0 < la) :
    4 * deriv (fun aa ↦ √aa / 2 + 3 * la / (8 * aa)) 1 = 1 - 3 * la / 2 := by
  have hder : HasDerivAt (fun aa ↦ √aa / 2 + 3 * la / (8 * aa)) _ 1 :=
    (((hasDerivAt_id' _).sqrt (by positivity)).div_const 2).fun_add ((hasDerivAt_const _ (3 * la)).fun_div ((hasDerivAt_id' _).const_mul 8) (by positivity))
  rw [hder.deriv]
  ring

end TimeReversalAndScalingOfA
